import Mathlib

/-!
# Shockley–Read–Hall generation and recombination lifetimes for a single level

Electrons and holes in a nondegenerate n-type semiconductor recombine and are generated through a single level in the gap. The premise is the steady-state Shockley–Read–Hall net recombination rate U = (p·n − ms²)/(tps·(n + ms·ys) + tns·(p + ms/ys)), with electron density n and hole density p. Here ms is the intrinsic carrier density, tps and tns are the capture lifetimes of holes and electrons, and ys = exp((E_t − E_i)/kT), with E_t the energy of the level and E_i the intrinsic level. In the depletion region, n and p are set to zero. In the neutral base, n = Ns + d and p = ms²/Ns + d, where Ns is the donor density and d is the excess density, the same for electrons and holes.
-/

open Real

namespace ShockleyReadHallGenerationAndRecombination

/-- With the electron and hole densities set to zero, the net recombination rate equals minus the intrinsic density divided by the generation lifetime tps·ys + tns/ys. -/
theorem net_recombination_rate_at_zero_carrier_densities (ms tps tns ys : ℝ) (hms : 0 < ms) (htps : 0 < tps) (htns : 0 < tns) (hys : 0 < ys) :
    (-ms ^ 2) / (tps * ms * ys + tns * ms / ys) = (-ms) / (tps * ys + tns / ys) := by
  field_simp

/-- The reciprocal of the derivative of the net recombination rate with respect to the excess density d, taken at d = 0, equals (tps·(Ns + ms·ys) + tns·(ms²/Ns + ms/ys))/(Ns + ms²/Ns). This is the recombination lifetime in the neutral base at low injection. -/
theorem low_injection_lifetime_from_rate_derivative (Ns ms tps tns ys : ℝ) (hNs : 0 < Ns) (hms : 0 < ms) (htps : 0 < tps) (htns : 0 < tns)
    (hys : 0 < ys)
    (hne : deriv (fun d ↦ ((Ns + d) * (ms ^ 2 / Ns + d) - ms ^ 2) / (tps * (Ns + d + ms * ys) + tns * (ms ^ 2 / Ns + d + ms / ys))) 0 ≠ 0)
    (hne1 : tps * (Ns + 0 + ms * ys) + tns * (ms ^ 2 / Ns + 0 + ms / ys) ≠ 0) :
    1 / deriv (fun d ↦ ((Ns + d) * (ms ^ 2 / Ns + d) - ms ^ 2) / (tps * (Ns + d + ms * ys) + tns * (ms ^ 2 / Ns + d + ms / ys))) 0 = (tps * (Ns + ms * ys) + tns * (ms ^ 2 / Ns + ms / ys)) / (Ns + ms ^ 2 / Ns) := by
  have hder : HasDerivAt (fun d ↦ ((Ns + d) * (ms ^ 2 / Ns + d) - ms ^ 2) / (tps * (Ns + d + ms * ys) + tns * (ms ^ 2 / Ns + d + ms / ys))) _ 0 :=
    ((((hasDerivAt_id' _).const_add Ns).fun_mul ((hasDerivAt_id' _).const_add (ms ^ 2 / Ns))).sub_const (ms ^ 2)).fun_div (((((hasDerivAt_id' _).const_add Ns).add_const (ms * ys)).const_mul tps).fun_add ((((hasDerivAt_id' _).const_add (ms ^ 2 / Ns)).add_const (ms / ys)).const_mul tns)) (by positivity)
  rw [hder.deriv]
  field_simp
  ring

end ShockleyReadHallGenerationAndRecombination
